import Mathlib

/-!
# Squared differences behind the die-to-die variance on a wafer

A quantity Z, such as a film thickness, has a value at each point of a wafer covered by N non-overlapping dies of equal area. The wafer mean, taken over these dies, is the mean of the N die averages. The die-to-die variance is the mean squared deviation of the die averages from the wafer mean, with divisor N. Both theorems are algebraic identities for the values on a single wafer, and all values are assumed positive.

In the first theorem N = 3, and p, q and g are the averages of Z over the three dies.

In the second theorem the symbols are point values at four positions x, y, x′ and y′: p = Z(x), q = Z(y), pp = Z(x′) and qq = Z(y′). Here pp and qq are single variable names.
-/

open Real

namespace SquaredDifferencesBehindTheDieTo

/-- For three dies with averages p, q and g, the die-to-die variance equals the sum of the squared differences over all ordered pairs of dies, 2·((p − q)² + (p − g)² + (q − g)²), divided by 2·3². -/
theorem three_die_variance_eq_half_mean_squared_difference (p q g : ℝ) (hp : 0 < p) (hq : 0 < q) (hg : 0 < g) :
    ((p - (p + q + g) / 3) ^ 2 + (q - (p + q + g) / 3) ^ 2 + (g - (p + q + g) / 3) ^ 2) / 3 = 2 * ((p - q) ^ 2 + (p - g) ^ 2 + (q - g) ^ 2) / (2 * 3 ^ 2) := by
  ring

/-- Twice the product of the increments Z(x) − Z(y) and Z(x′) − Z(y′) equals the sum of the squared increments for the pairs (x, y′) and (x′, y), minus the squared increments for the pairs (x, x′) and (y, y′). -/
theorem twice_increment_product_eq_signed_sum_of_squared_increments (p q pp qq : ℝ) (hp : 0 < p) (hq : 0 < q) (hpp : 0 < pp) (hqq : 0 < qq) :
    2 * (p - q) * (pp - qq) = (p - qq) ^ 2 + (pp - q) ^ 2 - (p - pp) ^ 2 - (q - qq) ^ 2 := by
  ring

end SquaredDifferencesBehindTheDieTo
